import Mathlib

/-!
# Rim thickness of a silver contact disk in pulse-reverse plating

A silver contact disk is plated in cycles of a plating pulse and a dissolution pulse. pf and pr are the ratios of local current density at the rim to the disk average during plating and dissolution, each constant during its pulse. r is the dissolution charge per cycle divided by the plating charge, both taken as magnitudes. All charge deposits or dissolves silver, with the same silver volume per charge in both directions, and silver is present wherever dissolution occurs. The net thickness at the rim divided by the mean net thickness is then (pf − r·pr)/(1 − r). The rim is level with the mean when this ratio is 1, which gives the level charge ratio r = (pf − 1)/(pr − 1).
-/

open Real

namespace RimThicknessOfASilverContact

/-- The relative excess of the rim thickness over the mean thickness is the plating surplus pf − 1 minus r times the dissolution surplus pr − 1, all divided by 1 − r. -/
theorem relative_rim_excess_from_current_ratios (pf pr r : ℝ) (hpf : 0 < pf) (hpr : 0 < pr) (hr : 0 < r) (hne : 1 - r ≠ 0) :
    (pf - r * pr) / (1 - r) - 1 = (pf - 1 - r * (pr - 1)) / (1 - r) := by
  field_simp
  ring

/-- At the level charge ratio (pf − 1)/(pr − 1), the net charge as a fraction of the plating charge is (pr − pf)/(pr − 1). -/
theorem net_charge_fraction_at_level_ratio (pf pr : ℝ) (hpf : 0 < pf) (hpr : 0 < pr) (hne : pr - 1 ≠ 0) :
    1 - (pf - 1) / (pr - 1) = (pr - pf) / (pr - 1) := by
  field_simp
  ring

/-- With pf and r fixed, the derivative of the rim-to-mean thickness ratio with respect to pr is −r/(1 − r). -/
theorem deriv_rim_to_mean_thickness_wrt_dissolution_current_ratio (pf pr r : ℝ) (hpf : 0 < pf) (hpr : 0 < pr) (hr : 0 < r) (hne : 1 - r ≠ 0) :
    deriv (fun pr ↦ (pf - r * pr) / (1 - r)) pr = (-r) / (1 - r) := by
  have hder : HasDerivAt (fun pr ↦ (pf - r * pr) / (1 - r)) _ pr :=
    (((hasDerivAt_id' _).const_mul r).const_sub pf).div_const (1 - r)
  rw [hder.deriv]
  ring

/-- With pf and pr fixed, the derivative of the rim-to-mean thickness ratio with respect to the charge ratio r is (pf − pr)/(1 − r)². -/
theorem deriv_rim_to_mean_thickness_wrt_charge_ratio (pf pr r : ℝ) (hpf : 0 < pf) (hpr : 0 < pr) (hr : 0 < r) (hne : 1 - r ≠ 0)
    (hne1 : (1 - r) ^ 2 ≠ 0) :
    deriv (fun r ↦ (pf - r * pr) / (1 - r)) r = (pf - pr) / (1 - r) ^ 2 := by
  have hder : HasDerivAt (fun r ↦ (pf - r * pr) / (1 - r)) _ r :=
    (((hasDerivAt_id' _).mul_const pr).const_sub pf).fun_div ((hasDerivAt_id' _).const_sub 1) hne
  rw [hder.deriv]
  ring

end RimThicknessOfASilverContact
